# Adding U Fᴴ to H keeps the valence levels when U holds orthonormal core eigenvectors

H is a complex n × n matrix, the one-electron Hamiltonian in a finite orthonormal basis. The core states are the columns of an n × c matrix U, and D is a c × c matrix. In the Lean code `n` and `c` are the index types of basis and core. Two hypotheses recur: `hU : Uᴴ * U = 1` (orthonormal columns) and `h : H * U = U * D` (H maps the core span into itself). Core eigenvectors are the case of diagonal D, with the core energies as entries. H is Hermitian only where stated. A number added to a matrix stands for that multiple of the identity.

```lean
import Mathlib

open Matrix Polynomial

namespace CorePseudopotential

variable {n c : Type*} [Fintype n] [DecidableEq n] [Fintype c] [DecidableEq c]
```

The levels of a matrix M are the roots of χ_M = det(X − M), counted with multiplicity.

```lean
/-- The levels of a complex square matrix: the roots of its characteristic polynomial,
counted with multiplicity. -/
noncomputable def levels (M : Matrix n n ℂ) : Multiset ℂ := M.charpoly.roots
```

The valence levels are the levels of H with those of D removed. This multiset difference silently ignores any level of D that H lacks; part (c) excludes that case.

```lean
/-- The valence levels: the levels of `H` from which the levels of the core block `D` are
removed, with multiplicity. -/
noncomputable def valenceLevels (H : Matrix n n ℂ) (D : Matrix c c ℂ) : Multiset ℂ :=
  levels H - levels D
```

The pseudopotential U Fᴴ, with F any n × c matrix, sends every state into the core span. It is in general not Hermitian.

```lean
/-- The Hamiltonian `H + U Fᴴ`, with a pseudopotential that maps every state into the span of
the core columns `U`. -/
def pseudoHamiltonian (H : Matrix n n ℂ) (U F : Matrix n c ℂ) : Matrix n n ℂ :=
  H + U * Fᴴ
```

## (a) A large determinant exchanged for a small one

Let AU = UB over a commutative ring, and let F be c × n in this part. Show that

det(A − UF) det B = det A det(B − FU).

**Solution.** Let M have block rows (A, UB) and (F, B). Subtracting U times the second block row from the first gives block rows (A − UF, 0) and (F, B), so det M is the left side. Also, M is the product of the matrix with block rows (A, 0), (F, B − FU) and the one with block rows (1, U), (0, 1), because AU = UB. So det M is the right side. These are `h1` and `h2`; nothing is inverted.

```lean
/-- If `A U = U B`, then `det (A - U F)` times `det B` equals `det A` times `det (B - F U)`, over
any commutative ring. -/
theorem det_exchange {R : Type*} [CommRing R] (A : Matrix n n R) (B : Matrix c c R)
    (U : Matrix n c R) (F : Matrix c n R) (h : A * U = U * B) :
    (A - U * F).det * B.det = A.det * (B - F * U).det := by
  -- one block matrix, factorized in two ways
  have h1 : fromBlocks 1 (-U) 0 1 * fromBlocks A (U * B) F B
      = fromBlocks (A - U * F) 0 F B := by
    rw [fromBlocks_multiply, fromBlocks_inj]
    refine ⟨?_, ?_, ?_, ?_⟩ <;> simp [sub_eq_add_neg]
  have h2 : fromBlocks A 0 F (B - F * U) * fromBlocks 1 U 0 1
      = fromBlocks A (U * B) F B := by
    rw [fromBlocks_multiply, fromBlocks_inj]
    refine ⟨?_, ?_, ?_, ?_⟩ <;> simp [h]
  have h3 := congrArg Matrix.det h1
  rw [← h2, det_mul, det_mul, det_fromBlocks_zero₂₁, det_fromBlocks_zero₁₂,
    det_fromBlocks_zero₂₁, det_fromBlocks_zero₁₂] at h3
  simpa using h3.symm
```

## (b) The core relation with a polynomial variable

Given HU = UD, show that

(X − H) U = U (X − D).

**Solution.** The scalar X commutes with U (`hX`), and HU = UD handles the rest. In the code, `U.map C` is U with its entries read as constant polynomials.

```lean
/-- The relation `H U = U D` carries over to the characteristic matrices `X - H` and `X - D`. -/
theorem charmatrix_intertwine {H : Matrix n n ℂ} {D : Matrix c c ℂ} {U : Matrix n c ℂ}
    (h : H * U = U * D) :
    charmatrix H * U.map (C : ℂ →+* ℂ[X]) = U.map (C : ℂ →+* ℂ[X]) * charmatrix D := by
  have hX : Matrix.scalar n (X : ℂ[X]) * U.map (C : ℂ →+* ℂ[X])
      = U.map (C : ℂ →+* ℂ[X]) * Matrix.scalar c (X : ℂ[X]) := by
    ext1 i j
    simp only [Matrix.scalar_apply, Matrix.diagonal_mul, Matrix.mul_diagonal]
    exact mul_comm _ _
  unfold charmatrix
  rw [Matrix.sub_mul, Matrix.mul_sub, hX, RingHom.mapMatrix_apply, RingHom.mapMatrix_apply,
    ← Matrix.map_mul, ← Matrix.map_mul, h]
```

## (c) Core levels are levels of H

With both hypotheses, show that, with multiplicity,

levels(D) ≤ levels(H).

**Solution.** By (b), part (a) applies to A = X − H and B = X − D. Choose its F as (X − D − 1) Uᴴ. Since UᴴU = 1,

B − FU = (X − D) − (X − D − 1) = 1,

which is `hone`. Part (a) becomes det(A − UF) χ_D = χ_H, so χ_D divides χ_H, and its roots are contained in those of χ_H.

```lean
/-- If the columns of `U` are orthonormal and `H U = U D`, every level of the core block `D` is
a level of `H`, with at least the same multiplicity. -/
theorem core_levels_le {H : Matrix n n ℂ} {D : Matrix c c ℂ} {U : Matrix n c ℂ}
    (hU : Uᴴ * U = 1) (h : H * U = U * D) : levels D ≤ levels H := by
  -- choose the perturbation that turns the core block into the identity
  have key := det_exchange (charmatrix H) (charmatrix D) (U.map (C : ℂ →+* ℂ[X]))
    ((charmatrix D - 1) * Uᴴ.map (C : ℂ →+* ℂ[X])) (charmatrix_intertwine h)
  have hone : charmatrix D - (charmatrix D - 1) * Uᴴ.map (C : ℂ →+* ℂ[X])
      * U.map (C : ℂ →+* ℂ[X]) = 1 := by
    rw [Matrix.mul_assoc, ← Matrix.map_mul, hU,
      Matrix.map_one _ (map_zero C) (map_one C), Matrix.mul_one, sub_sub_cancel]
  rw [hone, det_one, mul_one] at key
  have hdvd : D.charpoly ∣ H.charpoly := Dvd.intro_left _ key
  exact Polynomial.roots.le_of_dvd H.charpoly_monic.ne_zero hdvd
```

## (d) The spectrum with the pseudopotential

Show that, for every F,

levels(H + U Fᴴ) = levels(D + Fᴴ U) + valence levels.

**Solution.** Use (a) again, now with Fᴴ as the small factor:

χ_{H + UFᴴ} χ_D = χ_H χ_{D + FᴴU}.

Taking roots turns products into multiset sums:

levels(H + U Fᴴ) + levels(D) = levels(H) + levels(D + Fᴴ U).

By (c), levels(H) is the valence levels plus levels(D). Cancel levels(D); this is `add_right_cancel`.

The relation HU = UD matters. Let H have rows (0, 1) and (1, 0), with levels ±1, and let U = (1, 0)ᵀ, which is normalized but not an eigenvector. With F = (0, −1)ᵀ, H + U Fᴴ has rows (0, 0) and (1, 0). Both its levels are 0, so neither original level survives.

```lean
/-- For orthonormal core columns `U` with `H U = U D`, the levels of `H + U Fᴴ` are those of the
small matrix `D + Fᴴ U` together with all valence levels of `H`, with multiplicity. -/
theorem levels_pseudoHamiltonian {H : Matrix n n ℂ} {D : Matrix c c ℂ} {U : Matrix n c ℂ}
    (hU : Uᴴ * U = 1) (h : H * U = U * D) (F : Matrix n c ℂ) :
    levels (pseudoHamiltonian H U F) = levels (D + Fᴴ * U) + valenceLevels H D := by
  have key := det_exchange (charmatrix H) (charmatrix D) (U.map (C : ℂ →+* ℂ[X]))
    (Fᴴ.map (C : ℂ →+* ℂ[X])) (charmatrix_intertwine h)
  have e1 : charmatrix H - U.map (C : ℂ →+* ℂ[X]) * Fᴴ.map (C : ℂ →+* ℂ[X])
      = charmatrix (H + U * Fᴴ) := by
    unfold charmatrix
    rw [map_add, sub_add_eq_sub_sub, ← Matrix.map_mul]
    rfl
  have e2 : charmatrix D - Fᴴ.map (C : ℂ →+* ℂ[X]) * U.map (C : ℂ →+* ℂ[X])
      = charmatrix (D + Fᴴ * U) := by
    unfold charmatrix
    rw [map_add, sub_add_eq_sub_sub, ← Matrix.map_mul]
    rfl
  rw [e1, e2] at key
  have hp : (H + U * Fᴴ).charpoly * D.charpoly
      = H.charpoly * (D + Fᴴ * U).charpoly := key
  have hr := congrArg Polynomial.roots hp
  rw [Polynomial.roots_mul (mul_ne_zero (charpoly_monic _).ne_zero (charpoly_monic _).ne_zero),
    Polynomial.roots_mul (mul_ne_zero (charpoly_monic _).ne_zero (charpoly_monic _).ne_zero)]
    at hr
  -- cancel the old core levels
  have hle : levels H - levels D + levels D = levels H :=
    tsub_add_cancel_of_le (core_levels_le hU h)
  apply add_right_cancel (b := levels D)
  rw [valenceLevels, add_assoc, hle, add_comm (levels (D + Fᴴ * U))]
  exact hr
```

## (e) The secular determinant from the levels

Show that for every square M and complex z

det(z − M) = ∏ (z − E), E over the levels of M.

**Solution.** Over ℂ the monic polynomial χ_M splits into linear factors X − E. Evaluate at X = z.

```lean
/-- The secular determinant `det (z - M)` is the product of `z - E` over the levels `E` of `M`. -/
theorem det_eq_prod_levels (M : Matrix n n ℂ) (z : ℂ) :
    (z • (1 : Matrix n n ℂ) - M).det = ((levels M).map fun E => z - E).prod := by
  have hc := splits_iff_card_roots.mp (IsAlgClosed.splits M.charpoly)
  have h := congrArg (eval z)
    (prod_multiset_X_sub_C_of_monic_of_roots_card_eq M.charpoly_monic hc)
  rw [eval_multiset_prod, Multiset.map_map, Matrix.eval_charpoly] at h
  rw [Matrix.smul_one_eq_diagonal, ← Matrix.scalar_apply, ← h]
  simp [levels]
```

## (f) The secular determinant factorizes

With both hypotheses, show that for every F and z

det(z − H − U Fᴴ) = det(z − D − Fᴴ U) ∏ (z − E), E over the valence levels.

**Solution.** Write both determinants as products by (e), and split the product on the left by (d).

In this finite one-electron model with an exactly invariant core span, F can therefore be chosen freely, for instance to smooth the valence orbitals, without moving a valence energy.

```lean
/-- For orthonormal core columns `U` with `H U = U D` and any `F`, the secular determinant of
`H + U Fᴴ` is that of `D + Fᴴ U` times the product of `z - E` over the valence levels of `H`. -/
theorem det_pseudoHamiltonian {H : Matrix n n ℂ} {D : Matrix c c ℂ} {U : Matrix n c ℂ}
    (hU : Uᴴ * U = 1) (h : H * U = U * D) (F : Matrix n c ℂ) (z : ℂ) :
    (z • (1 : Matrix n n ℂ) - H - U * Fᴴ).det
      = (z • (1 : Matrix c c ℂ) - D - Fᴴ * U).det
        * ((valenceLevels H D).map fun E => z - E).prod := by
  have hs := levels_pseudoHamiltonian hU h F
  rw [pseudoHamiltonian] at hs
  rw [sub_sub, sub_sub, det_eq_prod_levels, det_eq_prod_levels, hs, Multiset.map_add,
    Multiset.prod_add]
```

## (g) Real valence levels

For Hermitian H and any D, show that every valence level E satisfies

Im E = 0.

**Solution.** A valence level is a level of H, and the levels of a Hermitian matrix are its real eigenvalues.

```lean
/-- The valence levels of a Hermitian `H` are real. -/
theorem valenceLevels_real {H : Matrix n n ℂ} (hH : H.IsHermitian) (D : Matrix c c ℂ)
    {E : ℂ} (hE : E ∈ valenceLevels H D) : E.im = 0 := by
  have h : E ∈ H.charpoly.roots := Multiset.mem_of_le tsub_le_self hE
  rw [hH.roots_charpoly_eq_eigenvalues, Multiset.mem_map] at h
  obtain ⟨i, _, rfl⟩ := h
  simp
```

## (h) Valence states as left eigenvectors

Let H be Hermitian, Hv = Ev and Uᴴv = 0. Show that

(H + U Fᴴ)ᴴ v = E v.

**Solution.** The adjoint is H + F Uᴴ, and its second term annihilates v. The original valence state is thus a left eigenvector of the modified Hamiltonian; the right eigenvector generally acquires a core component.

```lean
omit [DecidableEq n] [DecidableEq c] in
/-- For Hermitian `H`, an eigenvector orthogonal to the core columns `U` is an eigenvector of
the adjoint of `H + U Fᴴ` with the same eigenvalue. -/
theorem valence_state_adjoint {H : Matrix n n ℂ} (hH : H.IsHermitian) {U : Matrix n c ℂ}
    (F : Matrix n c ℂ) {v : n → ℂ} {E : ℂ} (hv : H *ᵥ v = E • v) (hUv : Uᴴ *ᵥ v = 0) :
    (pseudoHamiltonian H U F)ᴴ *ᵥ v = E • v := by
  rw [pseudoHamiltonian, conjTranspose_add, conjTranspose_mul, conjTranspose_conjTranspose,
    hH.eq, Matrix.add_mulVec, ← Matrix.mulVec_mulVec, hUv, Matrix.mulVec_zero, add_zero, hv]
```

## (i) Moving the core to a chosen energy

With both hypotheses, show that for every complex s

levels(H + U (s − D) Uᴴ) = {s, repeated c times} + valence levels.

**Solution.** Put Fᴴ = (s − D) Uᴴ in (d). Then D + Fᴴ U = D + s − D = s, whose characteristic polynomial is (X − s)^c (`hm` and `hl`).

In an iterative eigensolver, each product Hx gains one correction: form the c overlaps Uᴴx, multiply by s − D, and add U times the result. For Hermitian H and real s the shifted matrix is Hermitian. With s above the wanted valence levels, a solver for the lowest states targets those levels instead of the core.

```lean
/-- Level shift: for orthonormal core columns `U` with `H U = U D`, adding `U (s - D) Uᴴ` to `H`
puts all core levels at `s` and keeps the valence levels. -/
theorem levels_shift {H : Matrix n n ℂ} {D : Matrix c c ℂ} {U : Matrix n c ℂ}
    (hU : Uᴴ * U = 1) (h : H * U = U * D) (s : ℂ) :
    levels (H + U * ((s • (1 : Matrix c c ℂ) - D) * Uᴴ))
      = Multiset.replicate (Fintype.card c) s + valenceLevels H D := by
  have hs := levels_pseudoHamiltonian hU h ((s • (1 : Matrix c c ℂ) - D) * Uᴴ)ᴴ
  rw [pseudoHamiltonian, conjTranspose_conjTranspose, Matrix.mul_assoc _ Uᴴ U, hU,
    Matrix.mul_one, add_sub_cancel] at hs
  -- the small matrix is now `s` times the identity
  have hm : charmatrix (s • (1 : Matrix c c ℂ)) = diagonal fun _ => X - C s := by
    ext1 i j
    by_cases hij : i = j
    · subst hij
      simp
    · simp [hij]
  have hl : levels (s • (1 : Matrix c c ℂ)) = Multiset.replicate (Fintype.card c) s := by
    rw [levels, Matrix.charpoly, hm, det_diagonal, Finset.prod_const, Finset.card_univ,
      roots_pow, roots_X_sub_C, Multiset.nsmul_singleton]
  rw [hs, hl]
```

## (j) A two-level example

Let H have rows (9, 12) and (12, 16), and let u = (3/5, 4/5)ᵀ. Show that H is Hermitian and that

uᴴu = 1, Hu = 25u.

**Solution.** H is real and symmetric, and 9/25 + 16/25 = 1. The components of Hu are 27/5 + 48/5 = 15 and 36/5 + 64/5 = 20, which are 25 · 3/5 and 25 · 4/5. So U = u and D = 25 satisfy both hypotheses. The trace is 25, which leaves 0 as the valence level. The level labelled core here lies above the valence level, unlike in an atom; the example only shows that the hypotheses can be met.

```lean
/-- The two-level Hamiltonian with rows `(9, 12)` and `(12, 16)` is Hermitian and has the normalized
eigenvector `(3/5, 4/5)` with eigenvalue `25`. -/
theorem core_witness :
    (!![9, 12; 12, 16] : Matrix (Fin 2) (Fin 2) ℂ).IsHermitian ∧
    (!![3 / 5; 4 / 5] : Matrix (Fin 2) (Fin 1) ℂ)ᴴ
      * (!![3 / 5; 4 / 5] : Matrix (Fin 2) (Fin 1) ℂ) = 1 ∧
    (!![9, 12; 12, 16] : Matrix (Fin 2) (Fin 2) ℂ)
      * (!![3 / 5; 4 / 5] : Matrix (Fin 2) (Fin 1) ℂ)
      = (!![3 / 5; 4 / 5] : Matrix (Fin 2) (Fin 1) ℂ)
        * (!![25] : Matrix (Fin 1) (Fin 1) ℂ) := by
  refine ⟨?_, ?_, ?_⟩
  · ext i j
    fin_cases i <;> fin_cases j <;> simp
  · -- the entries are real, so conjugation leaves them unchanged
    have h3 : (starRingEnd ℂ) 3 = 3 := Complex.conj_eq_iff_im.mpr (by simp)
    have h4 : (starRingEnd ℂ) 4 = 4 := Complex.conj_eq_iff_im.mpr (by simp)
    have h5 : (starRingEnd ℂ) 5 = 5 := Complex.conj_eq_iff_im.mpr (by simp)
    ext i j
    fin_cases i
    fin_cases j
    simp [Matrix.mul_apply, Fin.sum_univ_succ, h3, h4, h5]
    norm_num
  · ext i j
    fin_cases i <;> fin_cases j <;> simp [Matrix.mul_apply, Fin.sum_univ_succ] <;> norm_num

end CorePseudopotential
```

```lean
#print axioms CorePseudopotential.det_pseudoHamiltonian
-- 'CorePseudopotential.det_pseudoHamiltonian' depends on axioms: [propext, Classical.choice, Quot.sound]
#print axioms CorePseudopotential.valenceLevels_real
-- 'CorePseudopotential.valenceLevels_real' depends on axioms: [propext, Classical.choice, Quot.sound]
#print axioms CorePseudopotential.valence_state_adjoint
-- 'CorePseudopotential.valence_state_adjoint' depends on axioms: [propext, Classical.choice, Quot.sound]
#print axioms CorePseudopotential.levels_shift
-- 'CorePseudopotential.levels_shift' depends on axioms: [propext, Classical.choice, Quot.sound]
```
